import Mathlib

/-!
# Parameter extraction for a monolayer MoS₂ transistor and its error coefficients

An n-type monolayer MoS₂ transistor is in steady state, with a gradual channel, constant mobility, Boltzmann statistics and no traps, doping, gate leakage or contact resistance. At source and drain, qs and qd are the magnitudes of the electron charge per area. Cx is the oxide capacitance per area, f = kT/q the thermal voltage, and B the mobility times channel width over length. The drain current is JX or jj. Its derivative with respect to gate voltage at fixed drain voltage is GX or gg, and with respect to drain voltage at fixed gate voltage DX or dd. Written through these readings, MX is 2·B·Cx, UX is qs/Cx and PX is (qs − qd)/Cx. SX is the ratio of f·gg to jj − f·gg, AX that of gg to gg + 2·dd, and BX that of gg to gg + dd.
-/

open Real

namespace ParameterExtractionForAMonolayerMos

/-- Given the channel expressions for the drain current and its two conductances, the combination GX·(GX + 2·DX) / (2·Cx·(JX − f·GX)) equals B, the mobility times width over length. -/
theorem mobility_factor_from_current_and_conductances (qs qd Cx f B DX GX JX : ℝ) (hqs : 0 < qs) (hqd : 0 < qd) (hCx : 0 < Cx) (hf : 0 < f)
    (hB : 0 < B) (hne : 2 * Cx * (JX - f * GX) ≠ 0) (eDX : DX = B * qd)
    (eGX : GX = B * (qs - qd))
    (eJX : JX = B * ((qs ^ 2 - qd ^ 2) / (2 * Cx) + f * (qs - qd))) :
    GX * (GX + 2 * DX) / (2 * Cx * (JX - f * GX)) = B := by
  subst eJX eGX eDX
  grind

/-- An expression in the drain current, the two conductances and the thermal voltage equals (qs − qd)/Cx + f·ln(qs/qd), the drain voltage in terms of the charges at the channel ends. -/
theorem drain_voltage_expression_from_readings (qs qd Cx f B DX GX JX : ℝ) (hqs : 0 < qs) (hqd : 0 < qd) (hCx : 0 < Cx) (hf : 0 < f)
    (hB : 0 < B) (hne : GX + 2 * DX ≠ 0) (eDX : DX = B * qd) (eGX : GX = B * (qs - qd))
    (eJX : JX = B * ((qs ^ 2 - qd ^ 2) / (2 * Cx) + f * (qs - qd))) :
    2 * (JX - f * GX) / (GX + 2 * DX) + f * log (1 + GX / DX) = (qs - qd) / Cx + f * log (qs / qd) := by
  subst eJX eGX eDX
  grind

/-- At fixed conductances and capacitance, the relative change of the extracted mobility per relative change of the drain current is −(1 + SX), to first order. -/
theorem relative_sensitivity_of_mobility_to_current (f jj gg dd MX SX : ℝ) (hf : 0 < f) (hjj : 0 < jj) (hgg : 0 < gg) (hdd : 0 < dd)
    (hne : jj - f * gg ≠ 0) (hne1 : MX ≠ 0) (eMX : MX = gg * (gg + 2 * dd) / (jj - f * gg))
    (eSX : SX = f * gg / (jj - f * gg)) :
    jj * deriv (fun jj ↦ gg * (gg + 2 * dd) / (jj - f * gg)) jj / MX = -(1 + SX) := by
  subst eSX eMX
  have hder : HasDerivAt (fun jj ↦ gg * (gg + 2 * dd) / (jj - f * gg)) _ jj :=
    (hasDerivAt_const _ (gg * (gg + 2 * dd))).fun_div ((hasDerivAt_id' _).sub_const (f * gg)) hne
  rw [hder.deriv]
  field_simp
  ring

/-- At fixed current, transconductance and capacitance, the relative change of the extracted mobility per relative change of the output conductance dd is 1 − AX, to first order. -/
theorem relative_sensitivity_of_mobility_to_output_conductance (f jj gg dd AX MX : ℝ) (hf : 0 < f) (hjj : 0 < jj) (hgg : 0 < gg) (hdd : 0 < dd)
    (hne : jj - f * gg ≠ 0) (hne1 : MX ≠ 0) (eAX : AX = gg / (gg + 2 * dd))
    (eMX : MX = gg * (gg + 2 * dd) / (jj - f * gg)) :
    dd * deriv (fun dd ↦ gg * (gg + 2 * dd) / (jj - f * gg)) dd / MX = 1 - AX := by
  subst eMX eAX
  have hder : HasDerivAt (fun dd ↦ gg * (gg + 2 * dd) / (jj - f * gg)) _ dd :=
    ((((hasDerivAt_id' _).const_mul 2).const_add gg).const_mul gg).div_const (jj - f * gg)
  rw [hder.deriv]
  grind

/-- The derivative of UX with respect to the drain current, multiplied by −jj·(1 + f/UX), equals −(UX + f)·(1 + SX). This product is the first-order change of the reference voltage, which is the gate voltage minus UX + f·ln(UX/f), per relative change of the current. -/
theorem reference_voltage_current_coefficient (f jj gg dd SX UX : ℝ) (hf : 0 < f) (hjj : 0 < jj) (hgg : 0 < gg) (hdd : 0 < dd)
    (hne : jj - f * gg ≠ 0) (hne1 : UX ≠ 0) (eSX : SX = f * gg / (jj - f * gg))
    (eUX : UX = 2 * (gg + dd) * (jj - f * gg) / (gg * (gg + 2 * dd))) :
    (-jj) * (1 + f / UX) * deriv (fun jj ↦ 2 * (gg + dd) * (jj - f * gg) / (gg * (gg + 2 * dd))) jj = (-(UX + f)) * (1 + SX) := by
  subst eUX eSX
  have hder : HasDerivAt (fun jj ↦ 2 * (gg + dd) * (jj - f * gg) / (gg * (gg + 2 * dd))) _ jj :=
    (((hasDerivAt_id' _).sub_const (f * gg)).const_mul (2 * (gg + dd))).div_const (gg * (gg + 2 * dd))
  rw [hder.deriv]
  field_simp
  ring

/-- At fixed conductances, the change of the predicted drain voltage per relative change of the drain current is PX·(1 + SX), to first order. -/
theorem predicted_drain_voltage_sensitivity_to_current (f jj gg dd PX SX : ℝ) (hf : 0 < f) (hjj : 0 < jj) (hgg : 0 < gg) (hdd : 0 < dd)
    (hne : jj - f * gg ≠ 0) (ePX : PX = 2 * (jj - f * gg) / (gg + 2 * dd))
    (eSX : SX = f * gg / (jj - f * gg)) :
    jj * deriv (fun jj ↦ 2 * (jj - f * gg) / (gg + 2 * dd) + f * log (1 + gg / dd)) jj = PX * (1 + SX) := by
  subst eSX ePX
  have hder : HasDerivAt (fun jj ↦ 2 * (jj - f * gg) / (gg + 2 * dd) + f * log (1 + gg / dd)) _ jj :=
    ((((hasDerivAt_id' _).sub_const (f * gg)).const_mul 2).div_const (gg + 2 * dd)).add_const (f * log (1 + gg / dd))
  rw [hder.deriv]
  grind

/-- At fixed current and transconductance, the change of the predicted drain voltage per relative change of the output conductance dd is −(f·BX + PX·(1 − AX)), to first order. -/
theorem predicted_drain_voltage_sensitivity_to_output_conductance (f jj gg dd AX BX PX : ℝ) (hf : 0 < f) (hjj : 0 < jj) (hgg : 0 < gg) (hdd : 0 < dd)
    (eAX : AX = gg / (gg + 2 * dd)) (eBX : BX = gg / (gg + dd))
    (ePX : PX = 2 * (jj - f * gg) / (gg + 2 * dd)) :
    dd * deriv (fun dd ↦ 2 * (jj - f * gg) / (gg + 2 * dd) + f * log (1 + gg / dd)) dd = -(f * BX + PX * (1 - AX)) := by
  subst ePX eBX eAX
  have hder : HasDerivAt (fun dd ↦ 2 * (jj - f * gg) / (gg + 2 * dd) + f * log (1 + gg / dd)) _ dd :=
    ((hasDerivAt_const _ (2 * (jj - f * gg))).fun_div (((hasDerivAt_id' _).const_mul 2).const_add gg) (by positivity)).fun_add (((((hasDerivAt_const _ gg).fun_div (hasDerivAt_id' _) (by positivity)).const_add 1).log (by positivity)).const_mul f)
  rw [hder.deriv]
  field_simp
  ring

end ParameterExtractionForAMonolayerMos
